import Mathlib

/-!
# Ionisation rate of a one-dimensional delta well in an oscillating field

An electron with mass "mass" and charge −ee is bound in the one-dimensional well −γδ(x). Here hb is ħ and kap = mass·γ/hb² is the inverse decay length of the bound state √kap·exp(−kap·|x|), whose binding energy is E_b = hb²·kap²/(2·mass). A weak uniform electric field of peak amplitude Ef and angular frequency ω, with hb·ω > E_b, drives the electron into the odd continuum states sin(kx)/√π of wave number k.

Taken as given are the squared dipole matrix element x_k² = 16·kap³·k²/(π(kap² + k²)⁴), the transition frequency Ω = hb·(kap² + k²)/(2·mass), and the golden-rule rate W = π·ee²·Ef²·S/(2·hb²). In this rate, S = x_k²/(dΩ/dk) is the dipole strength per unit transition frequency, evaluated at Ω = ω. The variable y = hb·ω/E_b − 1 is the freed electron's kinetic energy in units of E_b, so k = kap·√y.
-/

open Real

namespace IonisationRateOfAOneDimensional

/-- Twice the slope at the origin of the bound state's right-hand branch √kap·exp(−kap·x) equals −2·kap times its value √kap there. This is the delta well's matching condition for an even wave function. -/
theorem bound_state_slope_matches_delta_well (kap : ℝ) (hkap : 0 < kap) :
    2 * deriv (fun x ↦ √kap * exp ((-kap) * x)) 0 = (-2) * kap * √kap := by
  have hder : HasDerivAt (fun x ↦ √kap * exp ((-kap) * x)) _ 0 :=
    ((hasDerivAt_id' _).const_mul (-kap)).exp.const_mul (√kap)
  rw [hder.deriv]
  simp
  ring

/-- The squared dipole matrix element divided by dΩ/dk is S = 16·mass·kap³·k/(π·hb·(kap² + k²)⁴). -/
theorem dipole_strength_per_unit_frequency (k kap mass hb : ℝ) (hk : 0 < k) (hkap : 0 < kap) (hmass : 0 < mass) (hhb : 0 < hb)
    (hne : deriv (fun k ↦ hb * (kap ^ 2 + k ^ 2) / (2 * mass)) k ≠ 0) :
    16 * kap ^ 3 * k ^ 2 / (π * (kap ^ 2 + k ^ 2) ^ 4) / deriv (fun k ↦ hb * (kap ^ 2 + k ^ 2) / (2 * mass)) k = 16 * mass * kap ^ 3 * k / (π * hb * (kap ^ 2 + k ^ 2) ^ 4) := by
  have hder : HasDerivAt (fun k ↦ hb * (kap ^ 2 + k ^ 2) / (2 * mass)) _ k :=
    ((((hasDerivAt_id' _).fun_pow 2).const_add (kap ^ 2)).const_mul hb).div_const (2 * mass)
  rw [hder.deriv]
  field_simp
  ring

/-- Multiplying the dipole strength S by the golden-rule factor π·ee²·Ef²/(2·hb²) gives the ionisation rate W = 8·mass·ee²·Ef²·kap³·k/(hb³·(kap² + k²)⁴). -/
theorem golden_rule_rate_closed_form (k kap mass hb ee Ef : ℝ) (hk : 0 < k) (hkap : 0 < kap) (hmass : 0 < mass) (hhb : 0 < hb)
    (hee : 0 < ee) (hEf : 0 < Ef) :
    π * ee ^ 2 * Ef ^ 2 / (2 * hb ^ 2) * 16 * mass * kap ^ 3 * k / (π * hb * (kap ^ 2 + k ^ 2) ^ 4) = 8 * mass * ee ^ 2 * Ef ^ 2 * kap ^ 3 * k / (hb ^ 3 * (kap ^ 2 + k ^ 2) ^ 4) := by
  field_simp
  ring

/-- At k = kap·√y, the expression for the ionisation rate equals the prefactor 2·hb·ee²·Ef²/(mass·E_b²) times the spectral shape √y/(1 + y)⁴. -/
theorem rate_eq_prefactor_mul_spectral_shape (kap mass hb ee Ef y : ℝ) (hkap : 0 < kap) (hmass : 0 < mass) (hhb : 0 < hb)
    (hee : 0 < ee) (hEf : 0 < Ef) (hy : 0 < y) :
    8 * mass * ee ^ 2 * Ef ^ 2 * kap ^ 3 * (kap * √y) / (hb ^ 3 * (kap ^ 2 + (kap * √y) ^ 2) ^ 4) = 2 * hb * ee ^ 2 * Ef ^ 2 / (mass * (hb ^ 2 * kap ^ 2 / (2 * mass)) ^ 2) * √y / (1 + y) ^ 4 := by
  field_simp
  rw [Real.sq_sqrt (by positivity)]
  ring

/-- Above threshold (y > 0), the derivative of the spectral shape √y/(1 + y)⁴ with respect to y is (8 − 7(1 + y))/(2√y·(1 + y)⁵), where 1 + y is the photon energy in units of the binding energy. -/
theorem spectral_shape_derivative (y : ℝ) (hy : 0 < y) :
    deriv (fun y ↦ √y / (1 + y) ^ 4) y = (8 - 7 * (1 + y)) / (2 * √y * (1 + y) ^ 5) := by
  have hder : HasDerivAt (fun y ↦ √y / (1 + y) ^ 4) _ y :=
    ((hasDerivAt_id' _).sqrt (by positivity)).fun_div (((hasDerivAt_id' _).const_add 1).fun_pow 4) (by positivity)
  rw [hder.deriv]
  field_simp
  rw [Real.sq_sqrt (by positivity)]
  ring

end IonisationRateOfAOneDimensional
